import Mathlib

/-!
# Transmission of a prism beam expander: dependence on magnification, index and polarisation

A monochromatic plane wave passes from a medium of index 1 into a non-absorbing, non-magnetic, isotropic prism of refractive index v. It enters obliquely through an uncoated face and leaves at normal incidence through an ideally antireflection-coated face. Its width in the plane of incidence is magnified by y = cos φ / cos θ, where θ and φ are the angles of incidence and refraction. The variable x is ln y, so exp x is the magnification; log is the natural logarithm.

For p-polarised light, continuity of the tangential fields gives the magnetic-field reflection amplitude r = (v − y)/(v + y) and the power transmission T = 4vy/(v + y)². For s-polarised light the transmission is Tₛ = 4vy/(1 + vy)², so Tₛ/T = (v + y)²/(1 + vy)². These formulas are taken as premises. Normal incidence corresponds to y = 1.
-/

open Real

namespace TransmissionOfAPrismBeamExpander

/-- At fixed index v > 0, the derivative of ln T with respect to the logarithm x of the magnification equals the reflection amplitude r = (v − exp x)/(v + exp x). -/
theorem deriv_log_transmission_wrt_log_magnification_eq_reflection_amplitude (v x : ℝ) (hv : 0 < v) :
    deriv (fun x ↦ log (4 * v * exp x / (v + exp x) ^ 2)) x = (v - exp x) / (v + exp x) := by
  have hder : HasDerivAt (fun x ↦ log (4 * v * exp x / (v + exp x) ^ 2)) _ x :=
    (((hasDerivAt_id' _).exp.const_mul (4 * v)).fun_div (((hasDerivAt_id' _).exp.const_add v).fun_pow 2) (by positivity)).log (by positivity)
  rw [hder.deriv]
  field_simp
  ring

/-- At fixed magnification y > 0 and for index v > 0, the logarithmic sensitivity of the transmission to the index, v ∂(ln T)/∂v, equals (y − v)/(y + v), which is −r. -/
theorem index_mul_deriv_log_transmission_eq_neg_reflection_amplitude (v y : ℝ) (hv : 0 < v) (hy : 0 < y) :
    v * deriv (fun v ↦ log (4 * v * y / (v + y) ^ 2)) v = (y - v) / (y + v) := by
  have hder : HasDerivAt (fun v ↦ log (4 * v * y / (v + y) ^ 2)) _ v :=
    ((((hasDerivAt_id' _).const_mul 4).mul_const y).fun_div (((hasDerivAt_id' _).add_const y).fun_pow 2) (by positivity)).log (by positivity)
  rw [hder.deriv]
  field_simp
  ring

/-- At fixed index v > 0, the derivative of the ratio Tₛ/T with respect to the magnification y, taken at y = 1, is −2(v − 1)/(v + 1). This is −2 times the reflection amplitude r at normal incidence. -/
theorem slope_of_s_to_p_transmission_ratio_at_unit_magnification (v : ℝ) (hv : 0 < v) :
    deriv (fun y ↦ (v + y) ^ 2 / (1 + v * y) ^ 2) 1 = (-2) * (v - 1) / (v + 1) := by
  have hder : HasDerivAt (fun y ↦ (v + y) ^ 2 / (1 + v * y) ^ 2) _ 1 :=
    (((hasDerivAt_id' _).const_add v).fun_pow 2).fun_div ((((hasDerivAt_id' _).const_mul v).const_add 1).fun_pow 2) (by positivity)
  rw [hder.deriv]
  field_simp
  ring

end TransmissionOfAPrismBeamExpander
